import Mathlib

/-!
# Poole–Frenkel barrier lowering at a charged trap

An electron has left a trap in a uniform, linear, isotropic dielectric of permittivity es (absolute, not relative). The emptied trap is a fixed point charge +qs, where qs is the elementary charge. A uniform applied field of magnitude fs pushes the electron along +z with the force qs·fs. At the distance r from the trap and the angle th from the +z axis, the electron has the energy −qs²/(4π·es·r) − qs·fs·r·cos th.

On the +z axis this energy has its maximum at r = √(qs/(4π·es·fs)), where the trap's pull balances the applied force. The maximum lies below zero energy by √(qs³·fs/(π·es)), the barrier lowering.
-/

open Real

namespace PooleFrenkelBarrierLoweringAtA

/-- On the sphere around the trap that passes through the barrier top on the axis, the electron's energy is −qs·fs·r·(1 + cos th), where r is the sphere's radius. -/
theorem energy_on_sphere_through_barrier_top (qs es fs th : ℝ) (hqs : 0 < qs) (hes : 0 < es) (hfs : 0 < fs) :
    (-qs ^ 2) / (4 * π * es * √(qs / (4 * π * es * fs))) - qs * fs * √(qs / (4 * π * es * fs)) * cos th = (-qs) * fs * √(qs / (4 * π * es * fs)) * (1 + cos th) := by
  grind

/-- The field times the derivative of the barrier lowering with respect to the field equals half the lowering. -/
theorem field_mul_deriv_barrier_lowering (qs es fs : ℝ) (hqs : 0 < qs) (hes : 0 < es) (hfs : 0 < fs) :
    fs * deriv (fun fs ↦ √(qs ^ 3 * fs / (π * es))) fs = √(qs ^ 3 * fs / (π * es)) / 2 := by
  have hder : HasDerivAt (fun fs ↦ √(qs ^ 3 * fs / (π * es))) _ fs :=
    (((hasDerivAt_id' _).const_mul (qs ^ 3)).div_const (π * es)).sqrt (by positivity)
  rw [hder.deriv]
  grind

/-- The permittivity times the derivative of the barrier lowering with respect to the permittivity equals minus half the lowering. -/
theorem permittivity_mul_deriv_barrier_lowering (qs es fs : ℝ) (hqs : 0 < qs) (hes : 0 < es) (hfs : 0 < fs) :
    es * deriv (fun es ↦ √(qs ^ 3 * fs / (π * es))) es = (-√(qs ^ 3 * fs / (π * es))) / 2 := by
  have hder : HasDerivAt (fun es ↦ √(qs ^ 3 * fs / (π * es))) _ es :=
    ((hasDerivAt_const _ (qs ^ 3 * fs)).fun_div ((hasDerivAt_id' _).const_mul π) (by positivity)).sqrt (by positivity)
  rw [hder.deriv]
  grind

end PooleFrenkelBarrierLoweringAtA
